import Mathlib

/-!
# The diagonal Born–Oppenheimer correction at an avoided crossing

A diatomic molecule (reduced mass mus) has two position-independent diabatic states with constant coupling Vs and energy difference D, crossing at internuclear distance Rcs. The adiabatic states have mixing angle θ = π/4−arctan(D/(2Vs))/2 and gap Gs = √(D²+4Vs²). Both receive the diagonal Born–Oppenheimer correction Ws = hb²θ′²/(2mus), taken as given; hb is ħ, and θ′ is the derivative with respect to the internuclear distance Rs.

For linear diabats, D = Fs·z, with z = Rs−Rcs and slope difference Fs. Wms is the peak height of Ws, epss its ratio to the minimum gap 2Vs, and ws = 2Vs/Fs the half width of |θ′|.

For a Coulombic ionic diabat crossing a flat covalent one, D = Ds(Rs−Rcs)/Rs, where Ds is the energy of separated ions above separated atoms. Here ss = 2Vs/Ds; Rps and wps are the centre and half width of |θ′|.
-/

open Real

namespace TheDiagonalBornOppenheimerCorrectionAt

/-- For linear diabats, the derivative of the mixing angle with respect to z is −Vs·Fs/Gs², where Gs is the adiabatic gap at z. -/
theorem linear_mixing_angle_deriv_in_terms_of_gap (z Vs Fs Gs : ℝ) (hVs : 0 < Vs) (hFs : 0 < Fs) (hne : Gs ^ 2 ≠ 0)
    (eGs : Gs = √(Fs ^ 2 * z ^ 2 + 4 * Vs ^ 2)) :
    deriv (fun z ↦ π / 4 - arctan (Fs * z / (2 * Vs)) / 2) z = (-Vs) * Fs / Gs ^ 2 := by
  subst eGs
  have hder : HasDerivAt (fun z ↦ π / 4 - arctan (Fs * z / (2 * Vs)) / 2) _ z :=
    ((((hasDerivAt_id' _).const_mul Fs).div_const (2 * Vs)).arctan.div_const 2).const_sub (π / 4)
  rw [hder.deriv]
  field_simp
  rw [Real.sq_sqrt (by positivity)]
  ring

/-- For linear diabats, the diagonal correction at the crossing z = 0 equals Wms = hb²Fs²/(32·mus·Vs²). -/
theorem linear_correction_at_crossing (hb mus Vs Fs Wms : ℝ) (hhb : 0 < hb) (hmus : 0 < mus) (hVs : 0 < Vs) (hFs : 0 < Fs)
    (hne : Fs ^ 2 * 0 ^ 2 + 4 * Vs ^ 2 ≠ 0)
    (eWms : Wms = hb ^ 2 * Fs ^ 2 / (32 * mus * Vs ^ 2)) :
    hb ^ 2 / (2 * mus) * (Vs * Fs / (Fs ^ 2 * 0 ^ 2 + 4 * Vs ^ 2)) ^ 2 = Wms := by
  subst eWms
  field_simp
  ring

/-- For linear diabats, the derivative of the mixing angle is −(ws/2)/(z² + ws²), a negative Lorentzian of half width ws centred at the crossing. -/
theorem linear_mixing_angle_deriv_lorentzian (z Vs Fs ws : ℝ) (hVs : 0 < Vs) (hFs : 0 < Fs) (hne : z ^ 2 + ws ^ 2 ≠ 0)
    (ews : ws = 2 * Vs / Fs) :
    deriv (fun z ↦ π / 4 - arctan (Fs * z / (2 * Vs)) / 2) z = (-(ws / 2)) / (z ^ 2 + ws ^ 2) := by
  subst ews
  have hder : HasDerivAt (fun z ↦ π / 4 - arctan (Fs * z / (2 * Vs)) / 2) _ z :=
    ((((hasDerivAt_id' _).const_mul Fs).div_const (2 * Vs)).arctan.div_const 2).const_sub (π / 4)
  rw [hder.deriv]
  field_simp
  ring

/-- In terms of the length ws = 2Vs/Fs, the peak height for linear diabats is Wms = hb²/(8·mus·ws²). -/
theorem peak_height_in_terms_of_width (hb mus Vs Fs Wms ws : ℝ) (hhb : 0 < hb) (hmus : 0 < mus) (hVs : 0 < Vs) (hFs : 0 < Fs)
    (eWms : Wms = hb ^ 2 * Fs ^ 2 / (32 * mus * Vs ^ 2)) (ews : ws = 2 * Vs / Fs) :
    Wms = hb ^ 2 / (8 * mus * ws ^ 2) := by
  subst ews eWms
  field_simp
  ring

/-- For linear diabats, the diagonal correction is the squared Lorentzian Ws = Wms/(1 + z²/ws²)². -/
theorem linear_correction_squared_lorentzian (z hb mus Vs Fs Wms Ws ws : ℝ) (hhb : 0 < hb) (hmus : 0 < mus) (hVs : 0 < Vs)
    (hFs : 0 < Fs) (hne : Fs ^ 2 * z ^ 2 + 4 * Vs ^ 2 ≠ 0)
    (hne1 : (1 + z ^ 2 / ws ^ 2) ^ 2 ≠ 0)
    (eWms : Wms = hb ^ 2 * Fs ^ 2 / (32 * mus * Vs ^ 2))
    (eWs : Ws = hb ^ 2 / (2 * mus) * (Vs * Fs / (Fs ^ 2 * z ^ 2 + 4 * Vs ^ 2)) ^ 2)
    (ews : ws = 2 * Vs / Fs) :
    Ws = Wms / (1 + z ^ 2 / ws ^ 2) ^ 2 := by
  subst ews eWs eWms
  field_simp
  ring

/-- For linear diabats, the ratio of the peak height Wms to the minimum gap 2Vs is epss = hb²Fs²/(64·mus·Vs³). -/
theorem peak_to_minimum_gap_ratio (hb mus Vs Fs Wms epss : ℝ) (hhb : 0 < hb) (hmus : 0 < mus) (hVs : 0 < Vs) (hFs : 0 < Fs)
    (eWms : Wms = hb ^ 2 * Fs ^ 2 / (32 * mus * Vs ^ 2))
    (eepss : epss = hb ^ 2 * Fs ^ 2 / (64 * mus * Vs ^ 3)) :
    Wms / (2 * Vs) = epss := by
  subst eepss eWms
  ring

/-- For the Coulomb diabat, the derivative of the mixing angle with respect to Rs is −Vs·Ds·Rcs/(Ds²(Rs − Rcs)² + 4Vs²Rs²). -/
theorem coulomb_mixing_angle_deriv (Vs Rs Rcs Ds : ℝ) (hVs : 0 < Vs) (hRs : 0 < Rs) (hRcs : 0 < Rcs) (hDs : 0 < Ds)
    (hne : Ds ^ 2 * (Rs - Rcs) ^ 2 + 4 * Vs ^ 2 * Rs ^ 2 ≠ 0) :
    deriv (fun Rs ↦ π / 4 - arctan (Ds * (Rs - Rcs) / Rs / (2 * Vs)) / 2) Rs = (-Vs) * Ds * Rcs / (Ds ^ 2 * (Rs - Rcs) ^ 2 + 4 * Vs ^ 2 * Rs ^ 2) := by
  have hder : HasDerivAt (fun Rs ↦ π / 4 - arctan (Ds * (Rs - Rcs) / Rs / (2 * Vs)) / 2) _ Rs :=
    ((((((hasDerivAt_id' _).sub_const Rcs).const_mul Ds).fun_div (hasDerivAt_id' _) (by positivity)).div_const (2 * Vs)).arctan.div_const 2).const_sub (π / 4)
  rw [hder.deriv]
  field_simp
  ring

/-- Completing the square turns the denominator Ds²(Rs − Rcs)² + 4Vs²Rs² into Ds²(1 + ss²)((Rs − Rps)² + wps²), with Rps = Rcs/(1 + ss²) and wps = ss·Rcs/(1 + ss²). -/
theorem coulomb_denominator_completed_square (Vs Rs Rcs Ds ss Rps wps : ℝ) (hVs : 0 < Vs) (hRs : 0 < Rs) (hRcs : 0 < Rcs)
    (hDs : 0 < Ds) (ess : ss = 2 * Vs / Ds) (eRps : Rps = Rcs / (1 + ss ^ 2))
    (ewps : wps = ss * Rcs / (1 + ss ^ 2)) :
    Ds ^ 2 * (Rs - Rcs) ^ 2 + 4 * Vs ^ 2 * Rs ^ 2 = Ds ^ 2 * (1 + ss ^ 2) * ((Rs - Rps) ^ 2 + wps ^ 2) := by
  subst ewps eRps ess
  field_simp
  ring

/-- For the Coulomb diabat, the derivative of the mixing angle is −(wps/2)/((Rs − Rps)² + wps²), a negative Lorentzian of half width wps centred at Rps. -/
theorem coulomb_mixing_angle_deriv_lorentzian (Vs Rs Rcs Ds ss Rps wps : ℝ) (hVs : 0 < Vs) (hRs : 0 < Rs) (hRcs : 0 < Rcs)
    (hDs : 0 < Ds) (hne : (Rs - Rps) ^ 2 + wps ^ 2 ≠ 0) (ess : ss = 2 * Vs / Ds)
    (eRps : Rps = Rcs / (1 + ss ^ 2)) (ewps : wps = ss * Rcs / (1 + ss ^ 2)) :
    deriv (fun Rs ↦ π / 4 - arctan (Ds * (Rs - Rcs) / Rs / (2 * Vs)) / 2) Rs = (-(wps / 2)) / ((Rs - Rps) ^ 2 + wps ^ 2) := by
  subst ewps eRps ess
  have hder : HasDerivAt (fun Rs ↦ π / 4 - arctan (Ds * (Rs - Rcs) / Rs / (2 * Vs)) / 2) _ Rs :=
    ((((((hasDerivAt_id' _).sub_const Rcs).const_mul Ds).fun_div (hasDerivAt_id' _) (by positivity)).div_const (2 * Vs)).arctan.div_const 2).const_sub (π / 4)
  rw [hder.deriv]
  field_simp
  ring

/-- For the Coulomb diabat, the diagonal correction hb²θ′²/(2mus) is a squared Lorentzian, proportional to 1/(1 + (Rs − Rps)²/wps²)². Its height is (1 + ss²)² times the peak height for linear diabats with slope difference Ds/Rcs. -/
theorem coulomb_correction_squared_lorentzian (hb mus Vs Rs Rcs Ds ss Rps wps : ℝ) (hhb : 0 < hb) (hmus : 0 < mus) (hVs : 0 < Vs)
    (hRs : 0 < Rs) (hRcs : 0 < Rcs) (hDs : 0 < Ds)
    (hne : (1 + (Rs - Rps) ^ 2 / wps ^ 2) ^ 2 ≠ 0) (ess : ss = 2 * Vs / Ds)
    (eRps : Rps = Rcs / (1 + ss ^ 2)) (ewps : wps = ss * Rcs / (1 + ss ^ 2)) :
    hb ^ 2 / (2 * mus) * (deriv (fun Rs ↦ π / 4 - arctan (Ds * (Rs - Rcs) / Rs / (2 * Vs)) / 2) Rs) ^ 2 = (1 + ss ^ 2) ^ 2 * hb ^ 2 * (Ds / Rcs) ^ 2 / (32 * mus * Vs ^ 2) / (1 + (Rs - Rps) ^ 2 / wps ^ 2) ^ 2 := by
  subst ewps eRps ess
  have hder : HasDerivAt (fun Rs ↦ π / 4 - arctan (Ds * (Rs - Rcs) / Rs / (2 * Vs)) / 2) _ Rs :=
    ((((((hasDerivAt_id' _).sub_const Rcs).const_mul Ds).fun_div (hasDerivAt_id' _) (by positivity)).div_const (2 * Vs)).arctan.div_const 2).const_sub (π / 4)
  rw [hder.deriv]
  field_simp
  ring

end TheDiagonalBornOppenheimerCorrectionAt
